import Mathlib

/-!
# Bures metric: the qubit line element and gap derivatives for a thermal BCS pair

For a full-rank density matrix ρ with eigenvalues pᵢ and eigenvectors |i⟩, the Bures line element is taken as ds² = ½ Σᵢⱼ |⟨i|dρ|j⟩|²/(pᵢ + pⱼ). For a qubit, r is the length of the Bloch vector, a1 its change dr, and a2 the angle dΩ through which the vector turns. The eigenvalues are (1 ± r)/2; dρ has diagonal elements ±dr/2 and two off-diagonal elements of squared modulus r²dΩ²/4.

For a thermal BCS pair of electron modes, dl is the gap Δ, xs the mode energy ξ measured from the chemical potential, and Ts the thermal energy k_B T. With E = √(ξ² + Δ²), put x = E/(k_B T). In the block of empty and doubly occupied states, the Bloch vector has polar angle θ = arctan(Δ/ξ) for ξ > 0, so sin θ = Δ/E and cos θ = ξ/E.
-/

open Real

namespace BuresMetricTheQubitLineElement

/-- For r > 0 and r ≠ 1, the two diagonal and two off-diagonal terms of the qubit's Bures sum, with the prefactor ½, add up to ¼[dr²/(1 − r²) + r²dΩ²]. -/
theorem qubit_bures_terms_sum_to_bloch_form (a1 a2 r : ℝ) (hr : 0 < r) (hne : 1 - r ≠ 0) (hne1 : 1 - r ^ 2 ≠ 0) :
    1 / 2 * ((a1 / 2) ^ 2 / (1 + r) + (a1 / 2) ^ 2 / (1 - r) + 2 * r ^ 2 * a2 ^ 2 / 4) = (a1 ^ 2 / (1 - r ^ 2) + r ^ 2 * a2 ^ 2) / 4 := by
  field_simp
  ring

/-- For positive Δ, ξ and k_B T, the reduced quasiparticle energy x = √(ξ² + Δ²)/(k_B T) obeys Δ ∂x/∂Δ = xΔ²/(ξ² + Δ²) at fixed ξ and T. The right side is x sin²θ. -/
theorem reduced_quasiparticle_energy_gap_derivative (dl xs Ts : ℝ) (hdl : 0 < dl) (hxs : 0 < xs) (hTs : 0 < Ts) :
    dl * deriv (fun dl ↦ √(xs ^ 2 + dl ^ 2) / Ts) dl = √(xs ^ 2 + dl ^ 2) / Ts * dl ^ 2 / (xs ^ 2 + dl ^ 2) := by
  have hder : HasDerivAt (fun dl ↦ √(xs ^ 2 + dl ^ 2) / Ts) _ dl :=
    ((((hasDerivAt_id' _).fun_pow 2).const_add (xs ^ 2)).sqrt (by positivity)).div_const Ts
  rw [hder.deriv]
  field_simp
  rw [Real.sq_sqrt (by positivity)]
  ring

/-- For positive Δ and ξ, the polar angle θ = arctan(Δ/ξ) obeys Δ ∂θ/∂Δ = Δξ/(ξ² + Δ²) at fixed ξ. The right side is sin θ cos θ. -/
theorem bloch_polar_angle_gap_derivative (dl xs : ℝ) (hdl : 0 < dl) (hxs : 0 < xs) :
    dl * deriv (fun dl ↦ arctan (dl / xs)) dl = dl * xs / (xs ^ 2 + dl ^ 2) := by
  have hder : HasDerivAt (fun dl ↦ arctan (dl / xs)) _ dl :=
    ((hasDerivAt_id' _).div_const xs).arctan
  rw [hder.deriv]
  field_simp

end BuresMetricTheQubitLineElement
